import Mathlib

/-!
# Gibbs energy relations for Si₂N₂O formation from silicon, SiO₂ and nitrogen

Silicon and SiO₂ react with an ideal nitrogen reservoir at uniform temperature Ts and fixed total pressure: 3Si + SiO₂ + 2N₂ → 2Si₂N₂O, with extent xi. Pure Si, SiO₂, Si₂N₂O have pressure-independent molar Gibbs energies gSi, gox, gon; gN is that of N₂ at standard pressure pr. Rg is the gas constant, ps the N₂ partial pressure; nS, nO, nN are initial moles of Si, SiO₂, N₂. The reaction Gibbs energy, with standard value ΔG⁰, vanishes when ps equals p_min = pr·exp(ΔG⁰/(2·Rg·Ts)).

With an additional ideal O₂ reservoir at partial pressure q, x = ln(q/q*), where Si and SiO₂ coexist at q*, and y = ln(ps/p_min); ω is a solid's Gibbs energy minus that of the gas consumed, per mole of silicon.

For constant reaction heat capacity Cs, the standard reaction enthalpy is Hs+Cs·Ts and the entropy Ss+Cs·ln(Ts), with constants Hs, Ss.
-/

open Real

namespace GibbsEnergyRelationsForSiN

/-- At fixed temperature and nitrogen partial pressure, the derivative of the total Gibbs energy of solids and nitrogen with respect to the extent xi is ΔG⁰ − 2·Rg·Ts·ln(ps/pr), where ΔG⁰ = 2·gon − 3·gSi − gox − 2·gN. -/
theorem gibbs_energy_slope_along_reaction (Rg Ts ps pr nS nO nN xi gSi gox gon gN : ℝ) (hRg : 0 < Rg) (hTs : 0 < Ts) (hps : 0 < ps)
    (hpr : 0 < pr) (hnS : 0 < nS) (hnO : 0 < nO) (hnN : 0 < nN) (hxi : 0 < xi) :
    deriv (fun xi ↦ (nS - 3 * xi) * gSi + (nO - xi) * gox + 2 * xi * gon + (nN - 2 * xi) * (gN + Rg * Ts * log (ps / pr))) xi = 2 * gon - 3 * gSi - gox - 2 * gN - 2 * Rg * Ts * log (ps / pr) := by
  have hder : HasDerivAt (fun xi ↦ (nS - 3 * xi) * gSi + (nO - xi) * gox + 2 * xi * gon + (nN - 2 * xi) * (gN + Rg * Ts * log (ps / pr))) _ xi :=
    ((((((hasDerivAt_id' _).const_mul 3).const_sub nS).mul_const gSi).fun_add (((hasDerivAt_id' _).const_sub nO).mul_const gox)).fun_add (((hasDerivAt_id' _).const_mul 2).mul_const gon)).fun_add ((((hasDerivAt_id' _).const_mul 2).const_sub nN).mul_const (gN + Rg * Ts * log (ps / pr)))
  rw [hder.deriv]
  ring

/-- With the O₂ chemical potential written as gox − gSi + Rg·Ts·x, the difference ω(SiO₂) − ω(Si), divided by Rg·Ts, equals −x. -/
theorem oxide_potential_relative_to_silicon (Rg Ts gSi gox x : ℝ) (hRg : 0 < Rg) (hTs : 0 < Ts) :
    (gox - (gox - gSi + Rg * Ts * x) - gSi) / (Rg * Ts) = -x := by
  field_simp
  ring

/-- With the chemical potentials of N₂ and O₂ written as gon − 3·gSi/2 − gox/2 + Rg·Ts·y and gox − gSi + Rg·Ts·x, the difference ω(Si₂N₂O) − ω(Si), divided by Rg·Ts, equals −y/2 − x/4. -/
theorem oxynitride_potential_relative_to_silicon (Rg Ts gSi gox gon x y : ℝ) (hRg : 0 < Rg) (hTs : 0 < Ts) :
    ((gon - (gon - 3 * gSi / 2 - gox / 2 + Rg * Ts * y) - (gox - gSi + Rg * Ts * x) / 2) / 2 - gSi) / (Rg * Ts) = (-y) / 2 - x / 4 := by
  field_simp
  ring

/-- For standard reaction enthalpy ΔH⁰ = Hs + Cs·Ts and entropy ΔS⁰ = Ss + Cs·ln(Ts), the derivative of ln(p_min/pr) = (ΔH⁰ − Ts·ΔS⁰)/(2·Rg·Ts) with respect to Ts is −ΔH⁰/(2·Rg·Ts²). -/
theorem log_threshold_pressure_temperature_derivative (Rg Ts Hs Ss Cs : ℝ) (hRg : 0 < Rg) (hTs : 0 < Ts) :
    deriv (fun Ts ↦ (Hs + Cs * Ts - Ts * (Ss + Cs * log Ts)) / (2 * Rg * Ts)) Ts = (-(Hs + Cs * Ts)) / (2 * Rg * Ts ^ 2) := by
  have hder : HasDerivAt (fun Ts ↦ (Hs + Cs * Ts - Ts * (Ss + Cs * log Ts)) / (2 * Rg * Ts)) _ Ts :=
    ((((hasDerivAt_id' _).const_mul Cs).const_add Hs).fun_sub ((hasDerivAt_id' _).fun_mul ((((hasDerivAt_id' _).log (by positivity)).const_mul Cs).const_add Ss))).fun_div ((hasDerivAt_id' _).const_mul (2 * Rg)) (by positivity)
  rw [hder.deriv]
  field_simp
  ring

end GibbsEnergyRelationsForSiN
